import Mathlib

/-!
# The marginal rule for the number of spares on a chip

A chip of base area A carries r spares, each of area s; a wafer of usable area W holds W/(A+r·s) chips. Any spare mends any one repairable fault, and the fault distribution does not depend on r. Fq is the probability of at most r repairable faults, p of exactly r+1, and p2 of exactly r+2; in the break-even theorem, p is instead the probability of none. Yu is the probability of no unrepairable fault, independent of r and of the repairable faults. The expected number of good chips per wafer is G(r) = W·Yu·Fq/(A+r·s). The margin of the next spare is defined as D(r) = (A+r·s)·p − s·Fq. The relative spare area is u = s/A, and t counts additional spares beyond r. All variables, including the counts, are taken as positive reals.
-/

open Real

namespace TheMarginalRuleForTheNumber

/-- Adding one spare changes the expected number of good chips per wafer by W·Yu·D(r), divided by the product of the chip areas with r and with r+1 spares. -/
theorem change_in_good_chips_from_one_more_spare (A s W Yu Fq p r : ℝ) (hA : 0 < A) (hs : 0 < s) (hW : 0 < W) (hYu : 0 < Yu)
    (hFq : 0 < Fq) (hp : 0 < p) (hr : 0 < r) :
    W * Yu * (Fq + p) / (A + (r + 1) * s) - W * Yu * Fq / (A + r * s) = W * Yu * ((A + r * s) * p - s * Fq) / ((A + r * s) * (A + (r + 1) * s)) := by
  field_simp
  ring

/-- The margin D(r), divided by the chip area and by Fq, equals the fractional yield gain p/Fq minus the fractional area growth s/(A+r·s). -/
theorem scaled_margin_eq_yield_gain_minus_area_growth (A s Fq p r : ℝ) (hA : 0 < A) (hs : 0 < s) (hFq : 0 < Fq) (hp : 0 < p) (hr : 0 < r) :
    ((A + r * s) * p - s * Fq) / ((A + r * s) * Fq) = p / Fq - s / (A + r * s) := by
  field_simp

/-- With spare area s = u·A, the fractional growth in chip area from one more spare is u/(1+r·u). -/
theorem area_growth_in_terms_of_relative_spare_area (A r u : ℝ) (hA : 0 < A) (hr : 0 < r) (hu : 0 < u) :
    u * A / (A + r * (u * A)) = u / (1 + r * u) := by
  field_simp

/-- The ratio G(r+1)/G(r), written without the common factor W·Yu, equals one plus the fractional yield gain divided by one plus the fractional area growth. -/
theorem good_chip_ratio_from_yield_gain_and_area_growth (A s Fq p r : ℝ) (hA : 0 < A) (hs : 0 < s) (hFq : 0 < Fq) (hp : 0 < p) (hr : 0 < r) :
    (Fq + p) / (A + (r + 1) * s) / (Fq / (A + r * s)) = (1 + p / Fq) / (1 + s / (A + r * s)) := by
  field_simp
  ring

/-- Here p is the probability of no repairable fault. At the spare count (A/s)·(1/p − 1), the reciprocal chip area, which is G/(W·Yu) if every repairable fault is mended, equals p/A, the value of G/(W·Yu) without spares. -/
theorem break_even_spare_count_for_complete_repair (A s p : ℝ) (hA : 0 < A) (hs : 0 < s) (hp : 0 < p)
    (hne : A + A / s * (1 / p - 1) * s ≠ 0) :
    1 / (A + A / s * (1 / p - 1) * s) = p / A := by
  field_simp
  ring

/-- If a chip has either zero or two repairable faults, each with probability 1/2, the ratio G(2)/G(0) equals A/(s + A/2). -/
theorem two_spare_ratio_for_zero_or_two_faults (A s : ℝ) (hA : 0 < A) (hs : 0 < s) :
    (1 / 2 + 1 / 2) / (A + 2 * s) / (1 / 2 / A) = A / (s + A / 2) := by
  field_simp
  ring

/-- The change in margin D(r+1) − D(r) equals the chip area with r+1 spares times p2 − p, the probability of r+2 repairable faults minus that of r+1. -/
theorem margin_step_eq_area_times_probability_step (A s Fq p p2 r : ℝ) (hA : 0 < A) (hs : 0 < s) (hFq : 0 < Fq) (hp : 0 < p) (hp2 : 0 < p2)
    (hr : 0 < r) :
    (A + (r + 1) * s) * p2 - s * (Fq + p) - ((A + r * s) * p - s * Fq) = (A + (r + 1) * s) * (p2 - p) := by
  ring

/-- With spare area s = u·A, the margin per base area D(r)/A equals p − u·(Fq − r·p). -/
theorem margin_per_base_area_is_affine_in_relative_spare_area (A Fq p r u : ℝ) (hA : 0 < A) (hFq : 0 < Fq) (hp : 0 < p) (hr : 0 < r) (hu : 0 < u) :
    ((A + r * (u * A)) * p - u * A * Fq) / A = p - u * (Fq - r * p) := by
  field_simp
  ring

/-- Going from r to r+t spares lowers the total number of chips per wafer, good or not, by the fraction t·u/(1+(r+t)·u). -/
theorem fractional_loss_of_chip_count_from_extra_spares (r u t : ℝ) (hr : 0 < r) (hu : 0 < u) (ht : 0 < t) :
    1 - (1 + r * u) / (1 + (r + t) * u) = t * u / (1 + (r + t) * u) := by
  field_simp
  ring

end TheMarginalRuleForTheNumber
